import Mathlib

/-!
# Screw dislocation below a free (001) silicon surface: surface condition and shear stress

A misfit line in a buried SiGe layer is modelled as a straight screw dislocation along [110], at depth D below a free (001) surface, with the elastic constants of Si throughout. Here z is depth, x the horizontal coordinate normal to the line, cp = C′ = (C₁₁ − C₁₂)/2, and c4 = C₄₄. With λ = √(c4/cp), the line and its image above the surface give the displacement w, per unit Burgers vector magnitude b,

w/b = −[arctan((D − z)/(λx)) + arctan((D + z)/(λx))]/(2π).

The shear stress C′ ∂w/∂x, divided by b, is taken as given in the form

K/(2π) · [(D − z)/(λ²x² + (D − z)²) + (D + z)/(λ²x² + (D + z)²)],

where K = √(cp·c4).
-/

open Real

namespace ScrewDislocationBelowAFreeSilicon

/-- For x > 0, the displacement w/b of the screw dislocation and its image has zero derivative with respect to depth z at the free surface z = 0. -/
theorem displacement_depth_derivative_vanishes_at_surface (x D cp c4 : ℝ) (hx : 0 < x) (hD : 0 < D) (hcp : 0 < cp) (hc4 : 0 < c4) :
    deriv (fun z ↦ (-(arctan ((D - z) / (x * √(c4 / cp))) + arctan ((D + z) / (x * √(c4 / cp))))) / (2 * π)) 0 = 0 := by
  have hder : HasDerivAt (fun z ↦ (-(arctan ((D - z) / (x * √(c4 / cp))) + arctan ((D + z) / (x * √(c4 / cp))))) / (2 * π)) _ 0 :=
    ((((hasDerivAt_id' _).const_sub D).div_const (x * √(c4 / cp))).arctan.fun_add (((hasDerivAt_id' _).const_add D).div_const (x * √(c4 / cp))).arctan).fun_neg.div_const (2 * π)
  rw [hder.deriv]
  ring

/-- On the plane x = 0, at a depth z > 0 other than D, the expression for the shear stress divided by b reduces to K/(2π) · [1/(D − z) + 1/(D + z)]. -/
theorem shear_stress_expression_on_slip_plane (z D cp c4 : ℝ) (hz : 0 < z) (hD : 0 < D) (hcp : 0 < cp) (hc4 : 0 < c4)
    (hne : c4 / cp * 0 ^ 2 + (D - z) ^ 2 ≠ 0) (hne1 : c4 / cp * 0 ^ 2 + (D + z) ^ 2 ≠ 0)
    (hne2 : D - z ≠ 0) :
    √(cp * c4) / (2 * π) * ((D - z) / (c4 / cp * 0 ^ 2 + (D - z) ^ 2) + (D + z) / (c4 / cp * 0 ^ 2 + (D + z) ^ 2)) = √(cp * c4) / (2 * π) * (1 / (D - z) + 1 / (D + z)) := by
  field_simp
  ring

end ScrewDislocationBelowAFreeSilicon
